import Mathlib

/-!
# Lucky-drift probability for a hole to reach the ionisation threshold

A hole starts with zero energy in a uniform electric field and moves along it without collisions until a first momentum-relaxing collision, which leaves its energy unchanged. It then drifts along the field and can lose its energy by energy relaxation, which does not act before that collision. A hole that undergoes energy relaxation counts as failed.

Per unit distance along the field, the chance of the first collision is 1/a and that of energy relaxation while drifting is 1/b, with constant lengths a and b. The hole reaches the ionisation threshold energy after the distance d along the field. The ratios are u = d/a and r = a/b, with r ≠ 1. Pf is the probability of reaching the threshold without energy relaxation, and Pdf is the part of it from holes that collide before the threshold.
-/

open Real

namespace LuckyDriftProbabilityForAHole

/-- The probability exp(−u) of reaching the threshold without a collision and the part Pdf with a collision add up to the total probability Pf. -/
theorem ballistic_part_add_collision_part_eq_total (u r Pdf Pf : ℝ) (hu : 0 < u) (hr : 0 < r) (hne : 1 - r ≠ 0)
    (ePdf : Pdf = (exp ((-r) * u) - exp (-u)) / (1 - r))
    (ePf : Pf = (exp ((-r) * u) - r * exp (-u)) / (1 - r)) :
    exp (-u) + Pdf = Pf := by
  subst ePf ePdf
  field_simp
  ring

/-- The derivative of the total probability with respect to u, at fixed r, is zero at u = 0. -/
theorem deriv_total_probability_at_zero_eq_zero (r : ℝ) (hr : 0 < r) (hne : 1 - r ≠ 0) :
    deriv (fun u ↦ (exp ((-r) * u) - r * exp (-u)) / (1 - r)) 0 = 0 := by
  have hder : HasDerivAt (fun u ↦ (exp ((-r) * u) - r * exp (-u)) / (1 - r)) _ 0 :=
    (((hasDerivAt_id' _).const_mul (-r)).exp.fun_sub ((hasDerivAt_id' _).fun_neg.exp.const_mul r)).div_const (1 - r)
  rw [hder.deriv]
  ring

/-- The total probability minus exp(−ru), the probability if energy relaxation also acted before the first collision, equals r times the part with a collision. -/
theorem total_sub_single_exponential_eq_r_mul_collision_part (u r Pdf Pf : ℝ) (hu : 0 < u) (hr : 0 < r) (hne : 1 - r ≠ 0)
    (ePdf : Pdf = (exp ((-r) * u) - exp (-u)) / (1 - r))
    (ePf : Pf = (exp ((-r) * u) - r * exp (-u)) / (1 - r)) :
    Pf - exp ((-r) * u) = r * Pdf := by
  subst ePf ePdf
  field_simp
  ring

/-- The negative derivative of the logarithm of the total probability with respect to u, at fixed r, equals r times the fraction of successful holes that have collided. -/
theorem neg_deriv_log_total_probability (u r Pdf Pf : ℝ) (hu : 0 < u) (hr : 0 < r) (hne : 1 - r ≠ 0) (hne1 : Pf ≠ 0)
    (ePdf : Pdf = (exp ((-r) * u) - exp (-u)) / (1 - r))
    (ePf : Pf = (exp ((-r) * u) - r * exp (-u)) / (1 - r)) :
    -deriv (fun u ↦ log ((exp ((-r) * u) - r * exp (-u)) / (1 - r))) u = r * Pdf / Pf := by
  subst ePf ePdf
  have hder : HasDerivAt (fun u ↦ log ((exp ((-r) * u) - r * exp (-u)) / (1 - r))) _ u :=
    ((((hasDerivAt_id' _).const_mul (-r)).exp.fun_sub ((hasDerivAt_id' _).fun_neg.exp.const_mul r)).div_const (1 - r)).log (by positivity)
  rw [hder.deriv]
  ring

/-- With u = d/a and r = a/b inserted, the total probability takes a form in the two relaxation lengths and the distance to threshold. -/
theorem total_probability_in_terms_of_lengths (a b d : ℝ) (ha : 0 < a) (hb : 0 < b) (hd : 0 < d) (hne : 1 - a / b ≠ 0)
    (hne1 : b - a ≠ 0) :
    (exp ((-(a / b)) * (d / a)) - a / b * exp (-(d / a))) / (1 - a / b) = (b * exp ((-d) / b) - a * exp ((-d) / a)) / (b - a) := by
  field_simp

/-- With the momentum-relaxation and energy-relaxation lengths exchanged, the formula for the total probability gives the same expression in a, b and d as without the exchange. -/
theorem total_probability_with_lengths_exchanged (a b d : ℝ) (ha : 0 < a) (hb : 0 < b) (hd : 0 < d) (hne : 1 - b / a ≠ 0)
    (hne1 : b - a ≠ 0) :
    (exp ((-(b / a)) * (d / b)) - b / a * exp (-(d / b))) / (1 - b / a) = (b * exp ((-d) / b) - a * exp ((-d) / a)) / (b - a) := by
  grind

end LuckyDriftProbabilityForAHole
